import Mathlib

/-!
# Eucken conductivity and Prandtl number of a polyatomic gas

A dilute, ideal polyatomic gas has weak gradients of velocity and temperature. Its molecules collide in uncorrelated pairs, each at a rate nu independent of relative speed. A collision keeps the relative speed and makes the direction of the relative velocity isotropic. Molecules keep their internal energy in these collisions; rare inelastic ones, left out of the relaxation rates, hold the internal states at the local temperature. Shear stress and internal heat flux then relax at the rate nu/2, the translational heat flux at nu/3, and the viscosity is μ = 2p/nu, with p the pressure.

The symbol r is the molar gas constant divided by the molar mass, so the translational heat capacity per unit mass is 3r/2. The total heat capacity per unit mass at constant volume is cs, and gm is the ratio of the heat capacities at constant pressure and constant volume.
-/

open Real

namespace EuckenConductivityAndPrandtlNumberOf

/-- The translational conductivity, written as the streaming coefficient 5/2 · r · p divided by the relaxation rate nu/3, equals 5/2 times the viscosity times the translational heat capacity per unit mass. -/
theorem translational_conductivity_eq_five_halves_viscosity_mul_heat_capacity (r p nu : ℝ) (hr : 0 < r) (hp : 0 < p) (hnu : 0 < nu) :
    5 / 2 * r * p * (3 / nu) = 5 / 2 * (2 * p / nu) * (3 / 2 * r) := by
  ring

/-- Weighting the translational heat capacity by 5/2 and the internal heat capacity by 1 gives cs + 9/4 · r for the ratio of thermal conductivity to viscosity. -/
theorem eucken_conductivity_viscosity_ratio (r cs : ℝ) (hr : 0 < r) (hcs : 0 < cs) :
    5 / 2 * (3 / 2 * r) + (cs - 3 / 2 * r) = cs + 9 / 4 * r := by
  ring

/-- With the heat capacity at constant volume written as r/(gm − 1) and the conductivity given by the Eucken formula, the Prandtl number is 4gm/(9gm − 5). -/
theorem prandtl_number_from_heat_capacity_ratio (r gm : ℝ) (hr : 0 < r) (hgm : 0 < gm) (hne : r / (gm - 1) + 9 / 4 * r ≠ 0)
    (hne1 : gm - 1 ≠ 0) (hne2 : 9 * gm - 5 ≠ 0) :
    gm * (r / (gm - 1)) / (r / (gm - 1) + 9 / 4 * r) = 4 * gm / (9 * gm - 5) := by
  field_simp
  ring

/-- The derivative of the Prandtl number 4gm/(9gm − 5) with respect to the heat capacity ratio gm is −20/(9gm − 5)². -/
theorem deriv_prandtl_number_wrt_heat_capacity_ratio (gm : ℝ) (hgm : 0 < gm) (hne : 9 * gm - 5 ≠ 0) (hne1 : (9 * gm - 5) ^ 2 ≠ 0) :
    deriv (fun gm ↦ 4 * gm / (9 * gm - 5)) gm = (-20) / (9 * gm - 5) ^ 2 := by
  have hder : HasDerivAt (fun gm ↦ 4 * gm / (9 * gm - 5)) _ gm :=
    ((hasDerivAt_id' _).const_mul 4).fun_div (((hasDerivAt_id' _).const_mul 9).sub_const 5) hne
  rw [hder.deriv]
  ring

end EuckenConductivityAndPrandtlNumberOf
